import Mathlib

/-!
# Silicon nitride and silicon carbide: reaction Gibbs energy and boundary slope

Silicon nitride reacts with carbon according to Si₃N₄(s) + 3 C(s) ⇌ 3 SiC(s) + 2 N₂(g). The solids are pure, graphite is present (carbon activity 1), and nitrogen is an ideal gas with partial pressure p and standard pressure p°. On the boundary between the two compounds the reaction Gibbs energy is zero.

Tv is the temperature and Tr a reference temperature. H1 and S1 are the standard reaction enthalpy and entropy, taken at Tr where the heat capacity change C1 of the reaction appears, and otherwise constant. C1 itself is constant. nu is the stoichiometric number of N₂ (2 for the reaction as written), and Rg is the gas constant. All these quantities are taken as positive.
-/

open Real

namespace SiliconNitrideAndSiliconCarbideReaction

/-- For a constant heat capacity change, the derivative of the standard reaction Gibbs energy with respect to temperature is minus the standard reaction entropy at that temperature, S1 + C1 ln(Tv/Tr). -/
theorem deriv_reaction_gibbs_energy_eq_neg_entropy (Tv Tr H1 S1 C1 : ℝ) (hTv : 0 < Tv) (hTr : 0 < Tr) (hH1 : 0 < H1) (hS1 : 0 < S1)
    (hC1 : 0 < C1) :
    deriv (fun Tv ↦ H1 + C1 * (Tv - Tr) - Tv * (S1 + C1 * log (Tv / Tr))) Tv = -(S1 + C1 * log (Tv / Tr)) := by
  have hder : HasDerivAt (fun Tv ↦ H1 + C1 * (Tv - Tr) - Tv * (S1 + C1 * log (Tv / Tr))) _ Tv :=
    ((((hasDerivAt_id' _).sub_const Tr).const_mul C1).const_add H1).fun_sub ((hasDerivAt_id' _).fun_mul (((((hasDerivAt_id' _).div_const Tr).log (by positivity)).const_mul C1).const_add S1))
  rw [hder.deriv]
  field_simp
  ring

/-- For constant reaction enthalpy and entropy, the logarithm of the nitrogen pressure on the boundary, ln(p/p°) = −(H1 − Tv S1)/(nu Rg Tv), has the temperature derivative H1/(nu Rg Tv²). -/
theorem deriv_log_boundary_pressure_eq_enthalpy_div (Tv H1 S1 nu Rg : ℝ) (hTv : 0 < Tv) (hH1 : 0 < H1) (hS1 : 0 < S1) (hnu : 0 < nu)
    (hRg : 0 < Rg) :
    deriv (fun Tv ↦ (-(H1 - Tv * S1)) / (nu * Rg * Tv)) Tv = H1 / (nu * Rg * Tv ^ 2) := by
  have hder : HasDerivAt (fun Tv ↦ (-(H1 - Tv * S1)) / (nu * Rg * Tv)) _ Tv :=
    (((hasDerivAt_id' _).mul_const S1).const_sub H1).fun_neg.fun_div ((hasDerivAt_id' _).const_mul (nu * Rg)) (by positivity)
  rw [hder.deriv]
  field_simp
  ring

end SiliconNitrideAndSiliconCarbideReaction
